import Mathlib

/-!
# Energy slope and half-select barrier of a single-domain magnetic bit

A uniaxial single-domain magnetic bit is written by two crossed lines, one supplying a field along the easy axis and the other a field along the hard axis. Its moment rotates coherently in the plane.

In the first theorem, p is the angle of the moment from its initial easy direction. x and y are the magnitudes of the opposing easy-axis field and the hard-axis field, each divided by the bit's anisotropy field. The energy divided by anisotropy constant times volume is sin²p + 2x cos p − 2y sin p.

In the second, x is the bit's anisotropy constant divided by the array mean, and y is the field of a single line divided by the mean anisotropy field. Magnetization and volume are the same for all bits. For y < x, the barrier of a half-selected bit, divided by mean anisotropy constant times volume, is (x − y)²/x.
-/

open Real

namespace EnergySlopeAndHalfSelectBarrier

/-- The derivative of the bit's reduced energy with respect to the angle p of its moment is 2 sin p cos p (1 − x/cos p − y/sin p), for nonzero fields and an angle off both axes. -/
theorem deriv_energy_wrt_moment_angle (p x y : ℝ) (hx : 0 < x) (hy : 0 < y) (hne : cos p ≠ 0) (hne1 : sin p ≠ 0) :
    deriv (fun p ↦ (sin p) ^ 2 + 2 * x * cos p - 2 * y * sin p) p = 2 * sin p * cos p * (1 - x / cos p - y / sin p) := by
  have hder : HasDerivAt (fun p ↦ (sin p) ^ 2 + 2 * x * cos p - 2 * y * sin p) _ p :=
    (((hasDerivAt_id' _).sin.fun_pow 2).fun_add ((hasDerivAt_id' _).cos.const_mul (2 * x))).fun_sub ((hasDerivAt_id' _).sin.const_mul (2 * y))
  rw [hder.deriv]
  field_simp
  ring

/-- At a fixed line field y, the logarithmic slope of the half-select barrier expression (x − y)²/x with respect to the relative anisotropy constant x is (x + y)/(x − y). -/
theorem log_slope_half_select_barrier_wrt_anisotropy (x y : ℝ) (hx : 0 < x) (hy : 0 < y) (hne : x - y ≠ 0) :
    x * deriv (fun x ↦ log ((x - y) ^ 2 / x)) x = (x + y) / (x - y) := by
  have hder : HasDerivAt (fun x ↦ log ((x - y) ^ 2 / x)) _ x :=
    ((((hasDerivAt_id' _).sub_const y).fun_pow 2).fun_div (hasDerivAt_id' _) (by positivity)).log (by positivity)
  rw [hder.deriv]
  field_simp
  ring

end EnergySlopeAndHalfSelectBarrier
